import Mathlib

/-!
# Dipole coupling strength for two electrons and a positive particle of arbitrary mass

Two electrons of mass m and a positive particle of mass m/sg interact by Coulomb forces of strength g. Thus sg > 0 is the electron mass divided by the positive particle's mass. One electron and the positive particle form a neutral pair of mass m(1 + 1/sg). The other electron, at distance ρ, moves relative to the pair with reduced mass μ, where m/μ = 1 + 1/(1 + 1/sg).

A model of the resonances below the pair's n = 2 threshold keeps two degenerate channels (pair s state with outer s wave, pair p state with outer p wave) and their dipole coupling, taken as given: 3(1 + sg)ga/ρ², with a = ħ²/(mg). Multiplied by 2μ/ħ², it enters the radial equations as A/ρ², with dimensionless strength A = 6(1 + sg)/(m/μ). The theorems are algebraic identities for this expression.
-/

open Real

namespace DipoleCouplingStrengthForTwoElectrons

/-- For a positive mass ratio sg, the dipole strength 6(1 + sg)/(m/μ), with m/μ = 1 + 1/(1 + 1/sg), equals 6(1 + sg)²/(1 + 2sg). -/
theorem dipole_strength_in_terms_of_mass_ratio (sg : ℝ) (hsg : 0 < sg) :
    6 * (1 + sg) / (1 + 1 / (1 + 1 / sg)) = 6 * (1 + sg) ^ 2 / (1 + 2 * sg) := by
  field_simp
  ring

/-- For a positive mass ratio sg, the dipole strength 6(1 + sg)²/(1 + 2sg) equals the constant 6 plus the term 6sg²/(1 + 2sg). -/
theorem dipole_strength_eq_six_add_mass_ratio_term (sg : ℝ) (hsg : 0 < sg) :
    6 * (1 + sg) ^ 2 / (1 + 2 * sg) = 6 + 6 * sg ^ 2 / (1 + 2 * sg) := by
  field_simp
  ring

end DipoleCouplingStrengthForTwoElectrons
